import Mathlib

/-!
# Reset temperature of a NiO filament: the error from using log₁₀ in place of ln

The filament of a model NiO cell ruptures by one activated ionic step, taking the time τ₀·exp(E/kT) at uniform, constant temperature T. Here k is Boltzmann's constant, and the barrier E > 0 and prefactor τ₀ are temperature-independent and the same for retention and reset. The reset pulse acts by heating alone. Retention lasts t_r at temperature T_r; reset takes t_s < t_r at temperature T_s.

In the theorems, x is the dimensionless quantity (kT_r/E)·ln(t_r/t_s), and log is the natural logarithm. For x < 1 the reset temperature is T_s = T_r/(1 − x). Mistakenly using log₁₀(t_r/t_s) in place of ln(t_r/t_s) gives T_s* = T_r/(1 − x/ln 10). In units of T_r, the correct temperature rise above T_r is therefore 1/(1 − x) − 1, and the mistaken rise is 1/(1 − x/ln 10) − 1.
-/

open Real

namespace ResetTemperatureOfANioFilament

/-- The ratio of the correct temperature rise to the mistaken one, (T_s − T_r)/(T_s* − T_r), equals (ln 10 − x)/(1 − x), provided all denominators are nonzero. -/
theorem ratio_of_correct_to_mistaken_temperature_rise (x : ℝ) (hne : 1 / (1 - x / log 10) - 1 ≠ 0) (hne1 : 1 - x ≠ 0)
    (hne2 : 1 - x / log 10 ≠ 0) (hne3 : log 10 ≠ 0) :
    (1 / (1 - x) - 1) / (1 / (1 - x / log 10) - 1) = (log 10 - x) / (1 - x) := by
  grind

/-- For x ≠ 1, the ratio of the temperature rises, (ln 10 − x)/(1 − x), equals ln 10 plus the term (ln 10 − 1)·x/(1 − x). -/
theorem rise_ratio_eq_log_ten_add_correction (x : ℝ) (hne : 1 - x ≠ 0) :
    (log 10 - x) / (1 - x) = log 10 + (log 10 - 1) * x / (1 - x) := by
  field_simp
  ring

end ResetTemperatureOfANioFilament
